import Mathlib

/-!
# Holding current of a CMOS four-layer path with well and substrate shunts

The four-layer path of a CMOS structure is represented by a pnp and an npn transistor that share the well–substrate junction as collector junction. The state is steady, the gains are constant, and the conducting emitter–base junctions have fixed forward drops. The holding current is the total current at zero bias of the shared junction.

ap and an are the forward common-base gains of the pnp and the npn transistor, bp and bn their forward common-emitter gains. iw is the current through the resistance between positive terminal and well, iss the current through the resistance between substrate and negative terminal. For the pnp transistor, ar is the reverse common-base gain, and ff and qq are the forward and reverse components in the Ebers–Moll equations: the emitter current is ff − ar·qq and the collector current is ap·ff − qq.
-/

open Real

namespace HoldingCurrentOfACmosFour

/-- The Ebers–Moll collector current ap·ff − qq equals ap times the emitter current ff − ar·qq, minus the junction term (1 − ap·ar)·qq. -/
theorem collector_current_eq_gain_mul_emitter_current_sub_junction_term (ap ar ff qq : ℝ) (hap : 0 < ap) (har : 0 < ar) (hff : 0 < ff) (hqq : 0 < qq) :
    ap * ff - qq = ap * (ff - ar * qq) - (1 - ap * ar) * qq := by
  ring

/-- With the common-base gains written as bp/(bp + 1) and bn/(bn + 1), their sum minus one equals (bn·bp − 1)/((bn + 1)(bp + 1)). -/
theorem common_base_gain_sum_sub_one_eq_common_emitter_form (bp bn : ℝ) (hbp : 0 < bp) (hbn : 0 < bn) :
    bp / (bp + 1) + bn / (bn + 1) - 1 = (bn * bp - 1) / ((bn + 1) * (bp + 1)) := by
  field_simp
  ring

/-- The holding-current expression in the common-base gains, written as bp/(bp + 1) and bn/(bn + 1), equals the expression in the common-emitter gains bp and bn, provided that neither denominator is zero. -/
theorem holding_current_common_base_form_eq_common_emitter_form (bp bn iw iss : ℝ) (hbp : 0 < bp) (hbn : 0 < bn) (hiw : 0 < iw) (hiss : 0 < iss)
    (hne : bp / (bp + 1) + bn / (bn + 1) - 1 ≠ 0) (hne1 : bn * bp - 1 ≠ 0) :
    (bp / (bp + 1) * iw + bn / (bn + 1) * iss) / (bp / (bp + 1) + bn / (bn + 1) - 1) = (bp * (bn + 1) * iw + bn * (bp + 1) * iss) / (bn * bp - 1) := by
  field_simp
  ring

/-- The derivative of the holding-current expression (ap·iw + an·iss)/(ap + an − 1) with respect to ap, at fixed an, iw and iss, is −((1 − an)·iw + an·iss)/(ap + an − 1)², provided that ap + an ≠ 1. -/
theorem deriv_holding_current_wrt_pnp_common_base_gain (ap an iw iss : ℝ) (hap : 0 < ap) (han : 0 < an) (hiw : 0 < iw) (hiss : 0 < iss)
    (hne : ap + an - 1 ≠ 0) (hne1 : (ap + an - 1) ^ 2 ≠ 0) :
    deriv (fun ap ↦ (ap * iw + an * iss) / (ap + an - 1)) ap = (-((1 - an) * iw + an * iss)) / (ap + an - 1) ^ 2 := by
  have hder : HasDerivAt (fun ap ↦ (ap * iw + an * iss) / (ap + an - 1)) _ ap :=
    (((hasDerivAt_id' _).mul_const iw).add_const (an * iss)).fun_div (((hasDerivAt_id' _).add_const an).sub_const 1) hne
  rw [hder.deriv]
  ring

end HoldingCurrentOfACmosFour
